import Mathlib

/-!
# Crystallisation driving force with an excess heat capacity proportional to 1/T

An undercooled melt crystallises at fixed pressure without change of composition. Differences are liquid minus crystal at equal temperature, per mole of atoms, for bulk phases. The liquid is in internal metastable equilibrium, and the heat capacity difference is k divided by the temperature, at all temperatures considered up to the melting point.

Here t is the temperature of the melt, tm the melting temperature, sm the entropy difference at tm, and k the positive constant of the heat capacity law, a molar energy. The enthalpy difference at tm is sm·tm. Gs is the Gibbs energy difference at t, called the molar driving force.

For a spherical crystal nucleus, sg is the interface energy per area, independent of the radius, and gv is the driving force per volume of crystal. Elastic energy is neglected.
-/

open Real

namespace CrystallisationDrivingForceWithAnExcess

/-- The enthalpy difference at t minus t times the entropy difference at t equals the molar driving force sm·(tm − t) − k·(ln(tm/t) − 1 + t/tm). -/
theorem molar_driving_force_from_enthalpy_and_entropy (t tm sm k Gs : ℝ) (ht : 0 < t) (htm : 0 < tm) (hsm : 0 < sm) (hk : 0 < k)
    (eGs : Gs = sm * (tm - t) - k * (log (tm / t) - 1 + t / tm)) :
    sm * tm - k * log (tm / t) - t * (sm - k * (1 / t - 1 / tm)) = Gs := by
  subst eGs
  field_simp
  ring

/-- The negative derivative of the molar driving force with respect to temperature is the entropy difference between liquid and crystal, sm − k·(1/t − 1/tm). -/
theorem neg_deriv_molar_driving_force_eq_entropy_difference (t tm sm k : ℝ) (ht : 0 < t) (htm : 0 < tm) (hsm : 0 < sm) (hk : 0 < k) :
    -deriv (fun t ↦ sm * (tm - t) - k * (log (tm / t) - 1 + t / tm)) t = sm - k * (1 / t - 1 / tm) := by
  have hder : HasDerivAt (fun t ↦ sm * (tm - t) - k * (log (tm / t) - 1 + t / tm)) _ t :=
    (((hasDerivAt_id' _).const_sub tm).const_mul sm).fun_sub ((((((hasDerivAt_const _ tm).fun_div (hasDerivAt_id' _) (by positivity)).log (by positivity)).sub_const 1).fun_add ((hasDerivAt_id' _).div_const tm)).const_mul k)
  rw [hder.deriv]
  field_simp
  ring

/-- At the temperature k·tm/(k + sm·tm), where liquid and crystal have equal entropies, the molar driving force is sm·tm − k·ln(1 + sm·tm/k). -/
theorem molar_driving_force_where_entropy_difference_vanishes (tm sm k : ℝ) (htm : 0 < tm) (hsm : 0 < sm) (hk : 0 < k) :
    sm * (tm - k * tm / (k + sm * tm)) - k * (log (tm / (k * tm / (k + sm * tm))) - 1 + k * tm / (k + sm * tm) / tm) = sm * tm - k * log (1 + sm * tm / k) := by
  field_simp
  ring

/-- For a spherical nucleus of the critical radius 2·sg/gv, the interface energy minus the driving force per volume times the nucleus volume is 16π·sg³/(3·gv²). -/
theorem nucleus_formation_work_at_critical_radius (sg gv : ℝ) (hsg : 0 < sg) (hgv : 0 < gv) :
    4 * π * (2 * sg / gv) ^ 2 * sg - 4 * π * (2 * sg / gv) ^ 3 * gv / 3 = 16 * π * sg ^ 3 / (3 * gv ^ 2) := by
  field_simp
  ring

end CrystallisationDrivingForceWithAnExcess
